import Mathlib

/-!
# The energy of a rigid asymmetric top in terms of the squared modulus k²

A free rigid top has principal axes a, b, c and energy E = A·Ja² + B·Jb² + C·Jc². The symbols As, Bs, Cs are the rotational constants A, B, C, each equal to ħ²/(2I) for the moment of inertia I about its axis. The theorems assume that they are positive and that A ≠ C. The symbols X, Y, Z are the body-frame angular momentum components Ja, Jb, Jc in units of ħ, treated here as real numbers, as for a classical vector. Its squared length is N = X² + Y² + Z². The symbol ks stands for k² = (B − C)/(A − C). For A > B > C, this is the square of the modulus k of the elliptic functions in the top's Lamé equation, and E = B·N is the classical separatrix.
-/

open Real

namespace TheEnergyOfARigidAsymmetric

/-- The rotational energy A·X² + B·Y² + C·Z² equals C·N + (A − C)·(X² + k²·Y²), where N is the squared length of the angular momentum. -/
theorem energy_in_terms_of_total_angular_momentum_and_squared_modulus (X Y Z As Bs Cs ks : ℝ) (hAs : 0 < As) (hBs : 0 < Bs) (hCs : 0 < Cs) (hne : As - Cs ≠ 0)
    (eks : ks = (Bs - Cs) / (As - Cs)) :
    As * X ^ 2 + Bs * Y ^ 2 + Cs * Z ^ 2 = Cs * (X ^ 2 + Y ^ 2 + Z ^ 2) + (As - Cs) * (X ^ 2 + ks * Y ^ 2) := by
  subst eks
  field_simp
  ring

/-- The rotational energy measured from B·N and divided by A − C equals (1 − k²)·X² − k²·Z². -/
theorem scaled_energy_from_separatrix_eq_weighted_difference_of_squares (X Y Z As Bs Cs ks : ℝ) (hAs : 0 < As) (hBs : 0 < Bs) (hCs : 0 < Cs) (hne : As - Cs ≠ 0)
    (eks : ks = (Bs - Cs) / (As - Cs)) :
    (As * X ^ 2 + Bs * Y ^ 2 + Cs * Z ^ 2 - Bs * (X ^ 2 + Y ^ 2 + Z ^ 2)) / (As - Cs) = (1 - ks) * X ^ 2 - ks * Z ^ 2 := by
  subst eks
  field_simp
  ring

end TheEnergyOfARigidAsymmetric
